import Mathlib

/-!
# Heat balance and lowest temperature of a Peltier cooler leg

A single thermoelectric leg cools an object at its cold end, while a heat sink holds its hot end at temperature th. The state is steady, material properties are independent of temperature, the sides are insulated and the contacts ideal. The return lead contributes no Seebeck effect, resistance or heat conduction.

The cold end is at temperature tc, l is the leg's length, and x is the distance from the cold end. The leg has Seebeck coefficient of magnitude a, electrical resistance r and thermal conductance k. The current i is positive when the Peltier effect absorbs heat at the cold end, and q is the heat taken from the cooled object per unit time. Further, z = a²/(r·k) and s = √(1 + 2·z·th). With q = 0 and the best current, the cold end reaches its lowest temperature, (s − 1)/z.
-/

open Real

namespace HeatBalanceAndLowestTemperatureOf

/-- For the quadratic temperature profile of a uniformly heated leg, k·l times the temperature gradient at the cold end equals k·(th − tc) plus half the Joule heat i²·r. -/
theorem heat_conducted_into_cold_end (r k tc th i l : ℝ) (hr : 0 < r) (hk : 0 < k) (htc : 0 < tc) (hth : 0 < th) (hi : 0 < i)
    (hl : 0 < l) :
    k * l * deriv (fun x ↦ tc + (th - tc) * x / l + i ^ 2 * r / (2 * k) * (x / l) * (1 - x / l)) 0 = k * (th - tc) + i ^ 2 * r / 2 := by
  have hder : HasDerivAt (fun x ↦ tc + (th - tc) * x / l + i ^ 2 * r / (2 * k) * (x / l) * (1 - x / l)) _ 0 :=
    ((((hasDerivAt_id' _).const_mul (th - tc)).div_const l).const_add tc).fun_add ((((hasDerivAt_id' _).div_const l).const_mul (i ^ 2 * r / (2 * k))).fun_mul (((hasDerivAt_id' _).div_const l).const_sub 1))
  rw [hder.deriv]
  field_simp
  ring

/-- The cooling power q, given by Peltier cooling minus half the Joule heat and the conduction term k·(th − tc), equals k·(z·tc²/2 − (th − tc)) minus r/2 times the square of the current's deviation from a·tc/r. -/
theorem cooling_power_as_completed_square (a r k tc th i q z : ℝ) (ha : 0 < a) (hr : 0 < r) (hk : 0 < k) (htc : 0 < tc)
    (hth : 0 < th) (hi : 0 < i) (eq : q = a * tc * i - i ^ 2 * r / 2 - k * (th - tc))
    (ez : z = a ^ 2 / (r * k)) :
    q = k * (z * tc ^ 2 / 2 - (th - tc)) - r * (i - a * tc / r) ^ 2 / 2 := by
  subst ez eq
  field_simp
  ring

/-- The derivative of the lowest cold-end temperature (s − 1)/z with respect to the hot-end temperature th, at fixed a, r and k, is 1/s. -/
theorem deriv_lowest_cold_temperature_wrt_hot_temperature (a r k th z s : ℝ) (ha : 0 < a) (hr : 0 < r) (hk : 0 < k) (hth : 0 < th)
    (ez : z = a ^ 2 / (r * k)) (es : s = √(1 + 2 * z * th)) :
    deriv (fun th ↦ (√(1 + 2 * (a ^ 2 / (r * k)) * th) - 1) / (a ^ 2 / (r * k))) th = 1 / s := by
  subst es ez
  have hder : HasDerivAt (fun th ↦ (√(1 + 2 * (a ^ 2 / (r * k)) * th) - 1) / (a ^ 2 / (r * k))) _ th :=
    (((((hasDerivAt_id' _).const_mul (2 * (a ^ 2 / (r * k)))).const_add 1).sqrt (by positivity)).sub_const 1).div_const (a ^ 2 / (r * k))
  rw [hder.deriv]
  field_simp

end HeatBalanceAndLowestTemperatureOf
